import Mathlib

/-!
# Porosity of an alumina film from its refractive index

A porous alumina film consists of dense oxide and pores. Its porosity, the volume fraction of the pores, is to be found from refractive indices n at one wavelength, through the Lorentz-Lorenz value q(n) = (n² − 1)/(n² + 2). The film is taken as homogeneous, isotropic and free of absorption, and its q as the sum of the values of oxide and pore content, each weighted by its volume fraction. For empty pores the porosity is then 1 − q(film)/q(dense oxide), called the empty-pore formula here.

x is the refractive index of the porous film and y that of the dense oxide. a is the Lorentz-Lorenz value of the dense oxide, b that of a medium filling the pores, and f the true porosity.
-/

open Real

namespace PorosityOfAnAluminaFilmFrom

/-- The numerator of the empty-pore formula, written over the common denominator (x² + 2)(y² − 1), equals three times the squared index of the dense oxide minus three times that of the porous film. -/
theorem porosity_numerator_eq_three_mul_index_sq_diff (x y : ℝ) (hx : 0 < x) (hy : 0 < y) :
    (x ^ 2 + 2) * (y ^ 2 - 1) - (x ^ 2 - 1) * (y ^ 2 + 2) = 3 * y ^ 2 - 3 * x ^ 2 := by
  ring

/-- For a film whose pores are filled with a medium, the empty-pore formula gives the true porosity multiplied by 1 − b/a. -/
theorem empty_pore_formula_for_filled_pores (a b f : ℝ) (ha : 0 < a) (hb : 0 < b) (hf : 0 < f) :
    1 - ((1 - f) * a + f * b) / a = f * (1 - b / a) := by
  field_simp
  ring

end PorosityOfAnAluminaFilmFrom
